import Mathlib

/-!
# Filling of a dopant-trapping layer at an oxide/silicon interface

An initially empty trapping layer at a stationary oxide/silicon interface takes up dopant from silicon that starts at the uniform concentration C_b. The diffusivity D is constant, no dopant leaves through the oxide, and the layer's areal density is R times the silicon concentration at the interface, where R is a constant length. The filled fraction is the layer's areal density divided by its final value R·C_b.

Two models of the silicon appear: a half-space with diffusion, and a chain with a single silicon node held at C_b at the distance R from the layer. The symbol t is the scaled time, D/R² times the physical time, and p is the Laplace variable belonging to it, taken as real and positive. The symbol ch is the filled fraction in the one-node chain, 1 − exp(−t).
-/

open Real

namespace FillingOfADopantTrappingLayer

/-- The Laplace transform of the filled fraction for the half-space, 1/(p(1 + √p)), equals 1/p, the transform of the constant 1, minus 1/(√p(1 + √p)). -/
theorem half_space_filling_transform_split (p : ℝ) (hp : 0 < p) :
    1 / (p * (1 + √p)) = 1 / p - 1 / (√p * (1 + √p)) := by
  grind

/-- In the one-node chain, the derivative of the filled fraction 1 − exp(−t) with respect to the scaled time t equals the unfilled fraction 1 − ch at every t > 0. -/
theorem chain_filling_rate_eq_unfilled_fraction (t ch : ℝ) (ht : 0 < t) (ech : ch = 1 - exp (-t)) :
    deriv (fun t ↦ 1 - exp (-t)) t = 1 - ch := by
  subst ech
  have hder : HasDerivAt (fun t ↦ 1 - exp (-t)) _ t :=
    (hasDerivAt_id' _).fun_neg.exp.const_sub 1
  rw [hder.deriv]
  ring

end FillingOfADopantTrappingLayer
